import Mathlib

/-!
# Copolymer composition and monomer drift in the terminal model

Two monomers add irreversibly to long chains in a well-mixed phase of constant volume. The rate constant depends only on the chain's last unit and the monomer added: k12 is for adding monomer 2 to a chain ending in unit 1, and likewise k11, k21 and k22. M1 and M2 are the monomer concentrations, P1 and P2 those of chains ending in unit 1 and 2, and rate1 and rate2 the consumption rates of the monomers. Switches from unit 1 to 2 and back are equally frequent, which fixes P2.

The reactivity ratios are r1 = k11/k12 and r2 = k22/k21. The mole fraction of monomer 1 is f or fM in the monomer mixture, and Ff or Fc in the polymer being formed. D is r1·f² + 2f(1 − f) + r2·(1 − f)², and faz = (1 − r2)/(2 − r1 − r2) is the azeotropic fraction if it lies between 0 and 1.
-/

open Real

namespace CopolymerCompositionAndMonomerDriftIn

/-- With P2 fixed by the balance of switches, the ratio of the two monomer consumption rates is given by the Mayo–Lewis equation. The rate constants enter it only through the reactivity ratios k11/k12 and k22/k21. -/
theorem consumption_ratio_eq_mayo_lewis (k11 k12 k21 k22 M1 M2 P1 P2 rate1 rate2 : ℝ) (hk11 : 0 < k11) (hk12 : 0 < k12)
    (hk21 : 0 < k21) (hk22 : 0 < k22) (hM1 : 0 < M1) (hM2 : 0 < M2) (hP1 : 0 < P1)
    (eP2 : P2 = P1 * k12 * M2 / (k21 * M1)) (erate1 : rate1 = k11 * P1 * M1 + k21 * P2 * M1)
    (erate2 : rate2 = k12 * P1 * M2 + k22 * P2 * M2) :
    rate1 / rate2 = M1 / M2 * (k11 / k12 * M1 + M2) / (M1 + k22 / k21 * M2) := by
  subst erate2 erate1 eP2
  field_simp

/-- With Ff given by the Mayo–Lewis equation, the difference Ff − f between polymer and monomer mixture equals (2 − r1 − r2)·f·(1 − f)·(faz − f)/D. -/
theorem polymer_monomer_fraction_difference_factored (r1 r2 f D Ff faz : ℝ) (hr1 : 0 < r1) (hr2 : 0 < r2) (hf : 0 < f) (hne : D ≠ 0)
    (hne1 : 2 - r1 - r2 ≠ 0) (eD : D = r1 * f ^ 2 + 2 * f * (1 - f) + r2 * (1 - f) ^ 2)
    (eFf : Ff = f * (r1 * f + 1 - f) / D) (efaz : faz = (1 - r2) / (2 - r1 - r2)) :
    Ff - f = (2 - r1 - r2) * f * (1 - f) * (faz - f) / D := by
  subst efaz eFf eD
  grind

/-- When monomers 1 and 2 are consumed without replacement in the proportions Fc and 1 − Fc, the fraction fM changes at the rate (fM − Fc)/(M1 + M2) per unit of total monomer concentration consumed. -/
theorem monomer_fraction_drift_per_monomer_consumed (M1 M2 Fc fM : ℝ) (hM1 : 0 < M1) (hM2 : 0 < M2) (hFc : 0 < Fc)
    (efM : fM = M1 / (M1 + M2)) :
    (-Fc) * deriv (fun M1 ↦ M1 / (M1 + M2)) M1 - (1 - Fc) * deriv (fun M2 ↦ M1 / (M1 + M2)) M2 = (fM - Fc) / (M1 + M2) := by
  subst efM
  have hder1 : HasDerivAt (fun M1 ↦ M1 / (M1 + M2)) _ M1 :=
    (hasDerivAt_id' _).fun_div ((hasDerivAt_id' _).add_const M2) (by positivity)
  have hder2 : HasDerivAt (fun M2 ↦ M1 / (M1 + M2)) _ M2 :=
    (hasDerivAt_const _ M1).fun_div ((hasDerivAt_id' _).const_add M1) (by positivity)
  rw [hder1.deriv, hder2.deriv]
  field_simp
  ring

end CopolymerCompositionAndMonomerDriftIn
